import Mathlib

/-!
# Mean and variance of the subthreshold threshold of a mismatched sheet stack

A transistor has Ns parallel sheets with subthreshold currents proportional to exp((V_G − Vᵢ)/v), where V_G is the gate voltage and v = nkT/q (n the slope factor). The thresholds Vᵢ are independent Gaussians with mean V₀ and variance s². Let Yᵢ be a sheet's current divided by its mean, and δ the average of Yᵢ − 1 over the sheets. The stack threshold is V_eff = V∞ − vL, where V∞ = V₀ − s²/(2v) and L = ln(1 + δ). The variance of Yᵢ is cs = exp(s²/v²) − 1. Ed2 and Ed3 are the means of δ² and δ³; Ed4 is the leading part, 3cs²/Ns², of the mean of δ⁴. Their values enter as hypotheses. The theorems prove algebraic steps in expanding the mean and variance of V_eff through order 1/Ns².
-/

open Real

namespace MeanAndVarianceOfTheSubthreshold

/-- The third central moment of Yᵢ, written as (1 + cs)³ − 3(1 + cs) + 2 from the moments 1, 1 + cs and (1 + cs)³ of Yᵢ, equals cs²(3 + cs). -/
theorem third_central_moment_of_sheet_current (cs : ℝ) (hcs : 0 < cs) :
    (1 + cs) ^ 3 - 3 * (1 + cs) + 2 = cs ^ 2 * (3 + cs) := by
  ring

/-- The terms −Ed2/2 + Ed3/3 − Ed4/4, which make up the mean of L through order 1/Ns², sum to −cs/(2Ns) + cs²(3 + 4cs)/(12Ns²). -/
theorem mean_log_current_second_order_terms (Ns cs Ed2 Ed3 Ed4 : ℝ) (hNs : 0 < Ns) (hcs : 0 < cs) (eEd2 : Ed2 = cs / Ns)
    (eEd3 : Ed3 = cs ^ 2 * (3 + cs) / Ns ^ 2) (eEd4 : Ed4 = 3 * cs ^ 2 / Ns ^ 2) :
    (-Ed2) / 2 + Ed3 / 3 - Ed4 / 4 = (-cs) / (2 * Ns) + cs ^ 2 * (3 + 4 * cs) / (12 * Ns ^ 2) := by
  subst eEd4 eEd3 eEd2
  ring

/-- The terms Ed2 − Ed3 + 11·Ed4/12, which make up the mean of L² through order 1/Ns², sum to cs/Ns − (cs²/4 + cs³)/Ns². -/
theorem mean_square_log_current_second_order_terms (Ns cs Ed2 Ed3 Ed4 : ℝ) (hNs : 0 < Ns) (hcs : 0 < cs) (eEd2 : Ed2 = cs / Ns)
    (eEd3 : Ed3 = cs ^ 2 * (3 + cs) / Ns ^ 2) (eEd4 : Ed4 = 3 * cs ^ 2 / Ns ^ 2) :
    Ed2 - Ed3 + 11 * Ed4 / 12 = cs / Ns - (cs ^ 2 / 4 + cs ^ 3) / Ns ^ 2 := by
  subst eEd4 eEd3 eEd2
  ring

/-- Subtracting (cs/(2Ns))², the square of the leading term of the mean of L, from the second-order expression for the mean of L² gives cs/Ns − cs²(1 + 2cs)/(2Ns²), the second-order expression for the variance of L. -/
theorem variance_log_current_second_order_terms (Ns cs Ed2 Ed3 Ed4 : ℝ) (hNs : 0 < Ns) (hcs : 0 < cs) (eEd2 : Ed2 = cs / Ns)
    (eEd3 : Ed3 = cs ^ 2 * (3 + cs) / Ns ^ 2) (eEd4 : Ed4 = 3 * cs ^ 2 / Ns ^ 2) :
    Ed2 - Ed3 + 11 * Ed4 / 12 - (cs / (2 * Ns)) ^ 2 = cs / Ns - cs ^ 2 * (1 + 2 * cs) / (2 * Ns ^ 2) := by
  subst eEd4 eEd3 eEd2
  ring

/-- The second-order expression Ed2/2 − Ed3/3 + Ed4/4 for the mean of (V_eff − V∞)/v equals (cs/(2Ns))·(1 − ε₁), with the relative correction ε₁ = cs(3 + 4cs)/(6Ns). -/
theorem mean_threshold_shift_second_order_factored (Ns cs Ed2 Ed3 Ed4 : ℝ) (hNs : 0 < Ns) (hcs : 0 < cs) (eEd2 : Ed2 = cs / Ns)
    (eEd3 : Ed3 = cs ^ 2 * (3 + cs) / Ns ^ 2) (eEd4 : Ed4 = 3 * cs ^ 2 / Ns ^ 2) :
    Ed2 / 2 - Ed3 / 3 + Ed4 / 4 = cs / (2 * Ns) * (1 - cs * (3 + 4 * cs) / (6 * Ns)) := by
  subst eEd4 eEd3 eEd2
  ring

/-- The relative correction ε₂ = cs(1 + 2cs)/(2Ns) in the variance of V_eff exceeds the relative correction ε₁ = cs(3 + 4cs)/(6Ns) in the mean of V_eff − V∞ by exactly cs²/(3Ns). -/
theorem difference_of_variance_and_mean_relative_corrections (Ns cs : ℝ) (hNs : 0 < Ns) (hcs : 0 < cs) :
    cs * (1 + 2 * cs) / (2 * Ns) - cs * (3 + 4 * cs) / (6 * Ns) = cs ^ 2 / (3 * Ns) := by
  ring

end MeanAndVarianceOfTheSubthreshold
